import Mathlib

/-!
# Algebra of the honeycomb-lattice density of states

Electrons move on an infinite honeycomb lattice with one orbital per site, all site energies zero, and hopping −t (t > 0) between nearest neighbours only. The bands are E = ±t|1 + exp(ip) + exp(iq)|, where p and q are the Bloch phases along two primitive vectors. In the theorems, x is |E|/t and s is 4cos²((p − q)/2), the variable of the integral that remains in the density of states once (p + q)/2 has been averaged over. This integral leads to a complete elliptic integral K(k) with modulus k. The quantity Z = (1 + x)² − (x² − 1)²/4 enters its squared modulus: k² = 4x/Z for 0 < x < 1, and k² = Z/(4x) for 1 < x < 3.
-/

open Real

namespace AlgebraOfTheHoneycombLatticeDensity

/-- The expression 4s − (x² − 1 − s)², which stands under the square root in the density-of-states integral, is the product of (1 + x)² − s and s − (1 − x)². -/
theorem density_of_states_radicand_factorises (x s : ℝ) (hx : 0 < x) (hs : 0 < s) :
    4 * s - (x ^ 2 - 1 - s) ^ 2 = ((1 + x) ^ 2 - s) * (s - (1 - x) ^ 2) := by
  ring

/-- With the squared modulus k² = 4x/Z, the form used for 0 < x < 1, the complementary quantity 1 − k² equals (1 − x)³(3 + x) divided by (1 + x)³(3 − x). -/
theorem complementary_modulus_sq_inner_branch (x Z : ℝ) (hx : 0 < x) (hne : Z ≠ 0) (hne1 : (1 + x) ^ 3 * (3 - x) ≠ 0)
    (eZ : Z = (1 + x) ^ 2 - (x ^ 2 - 1) ^ 2 / 4) :
    1 - 4 * x / Z = (1 - x) ^ 3 * (3 + x) / ((1 + x) ^ 3 * (3 - x)) := by
  subst eZ
  grind

/-- With the squared modulus k² = Z/(4x), the form used for 1 < x < 3, the complementary quantity 1 − k² equals (x − 1)³(x + 3)/(16x). -/
theorem complementary_modulus_sq_outer_branch (x Z : ℝ) (hx : 0 < x) (eZ : Z = (1 + x) ^ 2 - (x ^ 2 - 1) ^ 2 / 4) :
    1 - Z / (4 * x) = (x - 1) ^ 3 * (x + 3) / (16 * x) := by
  subst eZ
  field_simp
  ring

end AlgebraOfTheHoneycombLatticeDensity
